import Mathlib

/-!
# Residual strain in a film with misfit dislocations

A film of thickness H lies on a thick, unstrained substrate; both are isotropic, with shear modulus mu, Poisson ratio nu and first Lamé constant Lame. Mod is the biaxial modulus. Two perpendicular arrays of interface dislocations reduce the misfit magnitude f to an equibiaxial residual strain x. The Burgers vector has length b, angle th to the line, and direction cosine cl along the line's in-plane normal. Each array has (f − x)/(b·cl) lines per length. The line energy per length, W = A(ln(H/b) + 1) with prefactor A, assumes cutoff radii b/e (e is Euler's number) and H, independent of spacing; crossings cost nothing. U is the film plus dislocation energy per area. It is stationary at the strain es = K(b/H)(ln(H/b) + 1), with K a dimensionless factor. In the derivative theorem alone, x means H/b instead.
-/

open Real

namespace ResidualStrainInAFilmWith

/-- The total energy per area at residual strain x, minus its value at the strain es, equals Mod·H·(x − es)². -/
theorem energy_difference_is_quadratic_in_strain (mu nu b th cl f x H Mod W U es : ℝ) (hmu : 0 < mu) (hnu : 0 < nu) (hb : 0 < b)
    (hth : 0 < th) (hcl : 0 < cl) (hf : 0 < f) (hx : 0 < x) (hH : 0 < H) (hne : 1 - nu ≠ 0)
    (hne1 : 4 * π * (1 - nu) ≠ 0) (eMod : Mod = 2 * mu * (1 + nu) / (1 - nu))
    (eW : W = mu * b ^ 2 * (1 - nu * (cos th) ^ 2) / (4 * π * (1 - nu)) * (log (H / b) + 1))
    (eU : U = Mod * x ^ 2 * H + 2 * (f - x) * W / (b * cl))
    (ees : es = b * (1 - nu * (cos th) ^ 2) * (log (H / b) + 1) / (8 * π * (1 + nu) * H * cl)) :
    U - (2 * mu * (1 + nu) / (1 - nu) * es ^ 2 * H + 2 * (f - es) * (mu * b ^ 2 * (1 - nu * (cos th) ^ 2) / (4 * π * (1 - nu)) * (log (H / b) + 1)) / (b * cl)) = Mod * H * (x - es) ^ 2 := by
  subst ees eU eW eMod
  field_simp
  ring

/-- For a positive reduced thickness x = H/b, the factor (ln x + 1)/x in the strain es has derivative −(ln x)/x² with respect to x. -/
theorem deriv_of_strain_thickness_factor (x : ℝ) (hx : 0 < x) :
    deriv (fun x ↦ (log x + 1) / x) x = (-log x) / x ^ 2 := by
  have hder : HasDerivAt (fun x ↦ (log x + 1) / x) _ x :=
    (((hasDerivAt_id' _).log (by positivity)).add_const 1).fun_div (hasDerivAt_id' _) (by positivity)
  rw [hder.deriv]
  field_simp
  ring

/-- At the strain es, the expression Mod·es·H·b·cl, the work of the film stress per unit advance of a threading segment, equals the line energy per length W. -/
theorem glide_work_equals_line_energy_at_stationary_strain (mu nu b th cl H Mod W es : ℝ) (hmu : 0 < mu) (hnu : 0 < nu) (hb : 0 < b) (hth : 0 < th)
    (hcl : 0 < cl) (hH : 0 < H) (hne : 1 - nu ≠ 0) (hne1 : 4 * π * (1 - nu) ≠ 0)
    (eMod : Mod = 2 * mu * (1 + nu) / (1 - nu))
    (eW : W = mu * b ^ 2 * (1 - nu * (cos th) ^ 2) / (4 * π * (1 - nu)) * (log (H / b) + 1))
    (ees : es = b * (1 - nu * (cos th) ^ 2) * (log (H / b) + 1) / (8 * π * (1 + nu) * H * cl)) :
    Mod * es * H * b * cl = W := by
  subst ees eW eMod
  field_simp
  ring

/-- The line energy prefactor A = mu·b²(1 − nu·cos²(th))/(4π(1 − nu)) equals K·Mod·b²·cl, where K = (1 − nu·cos²(th))/(8π(1 + nu)·cl). -/
theorem line_energy_prefactor_in_terms_of_biaxial_modulus (mu nu b th cl A K Mod : ℝ) (hmu : 0 < mu) (hnu : 0 < nu) (hb : 0 < b) (hth : 0 < th)
    (hcl : 0 < cl) (hne : 4 * π * (1 - nu) ≠ 0) (hne1 : 1 - nu ≠ 0)
    (eA : A = mu * b ^ 2 * (1 - nu * (cos th) ^ 2) / (4 * π * (1 - nu)))
    (eK : K = (1 - nu * (cos th) ^ 2) / (8 * π * (1 + nu) * cl))
    (eMod : Mod = 2 * mu * (1 + nu) / (1 - nu)) :
    A = K * Mod * b ^ 2 * cl := by
  subst eMod eK eA
  field_simp
  ring

/-- With Lame = 2·mu·nu/(1 − 2·nu), the ratio Lame/(2·Lame + 2·mu) equals the Poisson ratio nu. This ratio is C₁₂/(C₁₁ + C₁₂) for the isotropic elastic constants C₁₂ = Lame and C₁₁ = Lame + 2·mu. -/
theorem poisson_ratio_from_isotropic_elastic_constants (mu nu Lame : ℝ) (hmu : 0 < mu) (hnu : 0 < nu) (hne : 1 - 2 * nu ≠ 0)
    (hne1 : 2 * Lame + 2 * mu ≠ 0) (eLame : Lame = 2 * mu * nu / (1 - 2 * nu)) :
    Lame / (2 * Lame + 2 * mu) = nu := by
  subst eLame
  field_simp
  ring

end ResidualStrainInAFilmWith
